import Mathlib

/-!
# Steady removal flux and surface composition of a polished three-element alloy

A three-element alloy is polished. Its laterally uniform surface layer holds a constant Nₛ atoms per area, is replenished at the bulk composition, and receives no redeposited atoms. The bulk atomic fractions x1, x2, x3 are positive weights w1, w2, w3 divided by their sum. Element i, with surface fraction θᵢ, leaves with flux kᵢθᵢ; the removal coefficients k1, k2, k3 are positive constants (atoms per area and time). Thus Nₛ dθᵢ/dt = xᵢJ − kᵢθᵢ, with total flux J = Σkᵢθᵢ.

The steady total flux is Jgen = 1/(x1/k1 + x2/k2 + x3/k3), and t1 = Jgen·x1/k1 is the steady surface fraction of element 1. The deviations of the surface fractions from their steady values are u1, u2, u3, and rbar = Σkᵢuᵢ is the xᵢ-weighted mean of kᵢuᵢ/xᵢ. For E = ½Σkᵢuᵢ²/xᵢ, the balance gives Nₛ dE/dt = rbar² − Σkᵢ²uᵢ²/xᵢ.
-/

open Real

namespace SteadyRemovalFluxAndSurfaceComposition

/-- The removal flux Σxᵢkᵢ of a surface with the bulk composition, divided by the steady flux Jgen, equals 1 plus the sum of xᵢxⱼ(kᵢ − kⱼ)²/(kᵢkⱼ) over the three pairs of elements. -/
theorem bulk_to_steady_flux_ratio_eq_one_add_squared_differences (w1 w2 w3 k1 k2 k3 x1 x2 x3 Jgen : ℝ) (hw1 : 0 < w1) (hw2 : 0 < w2) (hw3 : 0 < w3)
    (hk1 : 0 < k1) (hk2 : 0 < k2) (hk3 : 0 < k3) (ex1 : x1 = w1 / (w1 + w2 + w3))
    (ex2 : x2 = w2 / (w1 + w2 + w3)) (ex3 : x3 = w3 / (w1 + w2 + w3))
    (eJgen : Jgen = 1 / (x1 / k1 + x2 / k2 + x3 / k3)) :
    (x1 * k1 + x2 * k2 + x3 * k3) / Jgen = 1 + x1 * x2 * (k1 - k2) ^ 2 / (k1 * k2) + x1 * x3 * (k1 - k3) ^ 2 / (k1 * k3) + x2 * x3 * (k2 - k3) ^ 2 / (k2 * k3) := by
  subst eJgen ex3 ex2 ex1
  field_simp
  ring

/-- The relative sensitivity (k1/Jgen)·∂Jgen/∂k1 of the steady flux to the removal coefficient of element 1, at fixed k2, k3 and bulk composition, equals that element's steady surface fraction t1. -/
theorem steady_flux_relative_sensitivity_eq_surface_fraction (w1 w2 w3 k1 k2 k3 x1 x2 x3 Jgen t1 : ℝ) (hw1 : 0 < w1) (hw2 : 0 < w2) (hw3 : 0 < w3)
    (hk1 : 0 < k1) (hk2 : 0 < k2) (hk3 : 0 < k3) (ex1 : x1 = w1 / (w1 + w2 + w3))
    (ex2 : x2 = w2 / (w1 + w2 + w3)) (ex3 : x3 = w3 / (w1 + w2 + w3))
    (eJgen : Jgen = 1 / (x1 / k1 + x2 / k2 + x3 / k3)) (et1 : t1 = Jgen * x1 / k1) :
    k1 * deriv (fun k1 ↦ 1 / (w1 / (w1 + w2 + w3) / k1 + w2 / (w1 + w2 + w3) / k2 + w3 / (w1 + w2 + w3) / k3)) k1 / Jgen = t1 := by
  subst et1 eJgen ex3 ex2 ex1
  have hder : HasDerivAt (fun k1 ↦ 1 / (w1 / (w1 + w2 + w3) / k1 + w2 / (w1 + w2 + w3) / k2 + w3 / (w1 + w2 + w3) / k3)) _ k1 :=
    (hasDerivAt_const _ 1).fun_div ((((hasDerivAt_const _ (w1 / (w1 + w2 + w3))).fun_div (hasDerivAt_id' _) (by positivity)).add_const (w2 / (w1 + w2 + w3) / k2)).add_const (w3 / (w1 + w2 + w3) / k3)) (by positivity)
  rw [hder.deriv]
  field_simp
  ring

/-- The expression rbar² − Σkᵢ²uᵢ²/xᵢ equals −Σxᵢ(kᵢuᵢ/xᵢ − rbar)², the negative of the variance of the scaled deviations kᵢuᵢ/xᵢ with the bulk fractions as weights. -/
theorem deviation_rate_expression_eq_neg_weighted_variance (w1 w2 w3 k1 k2 k3 u1 u2 u3 rbar x1 x2 x3 : ℝ) (hw1 : 0 < w1) (hw2 : 0 < w2)
    (hw3 : 0 < w3) (hk1 : 0 < k1) (hk2 : 0 < k2) (hk3 : 0 < k3)
    (erbar : rbar = k1 * u1 + k2 * u2 + k3 * u3) (ex1 : x1 = w1 / (w1 + w2 + w3))
    (ex2 : x2 = w2 / (w1 + w2 + w3)) (ex3 : x3 = w3 / (w1 + w2 + w3)) :
    rbar ^ 2 - k1 ^ 2 * u1 ^ 2 / x1 - k2 ^ 2 * u2 ^ 2 / x2 - k3 ^ 2 * u3 ^ 2 / x3 = (-x1) * (k1 * u1 / x1 - rbar) ^ 2 - x2 * (k2 * u2 / x2 - rbar) ^ 2 - x3 * (k3 * u3 / x3 - rbar) ^ 2 := by
  subst ex3 ex2 ex1 erbar
  field_simp
  ring

end SteadyRemovalFluxAndSurfaceComposition
